import Mathlib

/-!
# Coincidence loss in a condensation particle counter

A condensation particle counter samples gas of constant true particle concentration C at flow Q. Particles reach its light beam as a Poisson process of rate CQ, and all are sensed. Each holds the signal high for a time τ from its own arrival, extending any pulse in progress. One count is registered per low-to-high transition, and the indicated concentration C_ind is the mean count rate divided by Q.

In the theorems, x = CQτ is the dimensionless true concentration, the mean number of arrivals per time τ. The premises give the loss law y = x·exp(−x) for the dimensionless reading y = C_ind·Qτ. The variable u is a given value of this reading, and u·exp(u) is the approximate estimate of x obtained by putting the reading in place of x in the exponent of x = u·exp(x). Derivatives are with respect to x; log is the natural logarithm.
-/

open Real

namespace CoincidenceLossInACondensationParticle

/-- For a reading u > 0, inserting the estimate x₁ = u·exp(u) into the loss law gives x₁·exp(−x₁) = u·exp(−(x₁ − u)). -/
theorem reading_predicted_by_one_step_estimate (u : ℝ) (hu : 0 < u) :
    u * exp u * exp (-(u * exp u)) = u * exp (-(u * exp u - u)) := by
  simp only [Real.exp_add, Real.exp_sub, Real.exp_neg]
  field_simp

/-- For x > 0, the derivative of the dimensionless reading x·exp(−x) with respect to the dimensionless true concentration x is (1 − x)·exp(−x). -/
theorem slope_of_reading_wrt_true_concentration (x : ℝ) (hx : 0 < x) :
    deriv (fun x ↦ x * exp (-x)) x = (1 - x) * exp (-x) := by
  have hder : HasDerivAt (fun x ↦ x * exp (-x)) _ x :=
    (hasDerivAt_id' _).fun_mul (hasDerivAt_id' _).fun_neg.exp
  rw [hder.deriv]
  ring

/-- For x > 0, the logarithmic slope x·d(log y)/dx of the reading y = x·exp(−x) equals 1 − x. -/
theorem logarithmic_slope_of_reading (x : ℝ) (hx : 0 < x) :
    x * deriv (fun x ↦ log (x * exp (-x))) x = 1 - x := by
  have hder : HasDerivAt (fun x ↦ log (x * exp (-x))) _ x :=
    ((hasDerivAt_id' _).fun_mul (hasDerivAt_id' _).fun_neg.exp).log (by positivity)
  rw [hder.deriv]
  field_simp
  ring

end CoincidenceLossInACondensationParticle
